import Mathlib

/-!
# Decay rate of the locked polarization of a driven spin in noise with memory

A spin ½ is driven at Rabi frequency ω₁ and detuning Δ. In the rotating frame it precesses at angular frequency Ω = √(ω₁² + Δ²) about an axis tilted from z by the angle th, with sin th = ω₁/Ω. Its Larmor frequency jumps randomly by ±b about its mean, with correlation time τ. Memoryless spin-lattice relaxation has rate r1 = 1/T₁ along z and r1/2 across it.

Further, rp = b²τ is the pure dephasing rate, r2s = r1/2 + rp the undriven transverse rate 1/T₂, et = Ωτ, and r2fit = r1/2 + rp/(1 + et²) a drive-dependent transverse rate. Gpar is the decay rate of the locked component, the polarization along the tilted axis. Its first-order expression, for bτ ≪ 1, r1·τ ≪ 1 and Ω ≫ r1, r2s, is a premise: Torrey's rate r1·cos²th + r2s·sin²th minus the memory correction rp·sin²th·et²/(1 + et²).
-/

open Real

namespace DecayRateOfTheLockedPolarization

/-- The decay rate of the locked component, memory correction included, equals the spin-lattice part r1·cos²th + (r1/2)·sin²th plus the noise part rp·sin²th/(1 + et²). -/
theorem locked_rate_eq_spin_lattice_plus_noise_term (r1 rp th et r2s Gpar : ℝ) (hr1 : 0 < r1) (hrp : 0 < rp) (hth : 0 < th) (het : 0 < et)
    (er2s : r2s = r1 / 2 + rp)
    (eGpar : Gpar = r1 * (cos th) ^ 2 + r2s * (sin th) ^ 2 - rp * (sin th) ^ 2 * et ^ 2 / (1 + et ^ 2)) :
    Gpar = r1 * (cos th) ^ 2 + r1 * (sin th) ^ 2 / 2 + rp * (sin th) ^ 2 / (1 + et ^ 2) := by
  subst eGpar er2s
  field_simp
  ring

/-- The decay rate of the locked component, memory correction included, takes Torrey's form r1·cos²th + r2fit·sin²th, with the transverse rate r2fit = r1/2 + rp/(1 + et²) in place of the undriven one. -/
theorem locked_rate_has_torrey_form_with_refitted_transverse_rate (r1 rp th et r2s Gpar r2fit : ℝ) (hr1 : 0 < r1) (hrp : 0 < rp) (hth : 0 < th)
    (het : 0 < et) (er2s : r2s = r1 / 2 + rp)
    (eGpar : Gpar = r1 * (cos th) ^ 2 + r2s * (sin th) ^ 2 - rp * (sin th) ^ 2 * et ^ 2 / (1 + et ^ 2))
    (er2fit : r2fit = r1 / 2 + rp / (1 + et ^ 2)) :
    Gpar = r1 * (cos th) ^ 2 + r2fit * (sin th) ^ 2 := by
  subst er2fit eGpar er2s
  field_simp
  ring

end DecayRateOfTheLockedPolarization
